import Mathlib

/-!
# Nitrogen loss from nitrided silicon dioxide during annealing: three derivatives

A model film of nitrided silicon dioxide is annealed in oxygen at constant temperature T. Nitrogen atoms occupy independent sites with fixed barriers E, uniformly distributed between two limits. An atom is freed at the first-order rate κ = ν exp(−E/kT), with constant prefactor ν and Boltzmann's constant k, and leaves at once. The fraction still bound at time t is S = exp(−κt). With w = κt, the loss is proportional to an integral of (1 − exp(−w))/w over w.

In the theorems, x is the barrier E, q is the thermal energy kT, tt is the time t, and w is the time in mean lifetimes of a site, κt. The symbol p is ν in the first theorem and the product νt in the second. All variables are positive, and log is the natural logarithm.
-/

open Real

namespace NitrogenLossFromNitridedSiliconDioxide

/-- At a fixed barrier E, the time derivative of the surviving fraction S = exp[−νt exp(−E/kT)] equals −ν exp(−E/kT) times S. -/
theorem survival_fraction_obeys_first_order_decay (x tt p q : ℝ) (hx : 0 < x) (htt : 0 < tt) (hp : 0 < p) (hq : 0 < q) :
    deriv (fun tt ↦ exp ((-p) * tt * exp ((-x) / q))) tt = (-p) * exp ((-x) / q) * exp ((-p) * tt * exp ((-x) / q)) := by
  have hder : HasDerivAt (fun tt ↦ exp ((-p) * tt * exp ((-x) / q))) _ tt :=
    (((hasDerivAt_id' _).const_mul (-p)).mul_const (exp ((-x) / q))).exp
  rw [hder.deriv]
  ring

/-- At fixed time and temperature, the derivative of w = νt exp(−E/kT) with respect to the barrier E equals −w/kT. -/
theorem reduced_time_derivative_with_respect_to_barrier (x p q : ℝ) (hx : 0 < x) (hp : 0 < p) (hq : 0 < q) :
    deriv (fun x ↦ p * exp ((-x) / q)) x = (-p) * exp ((-x) / q) / q := by
  have hder : HasDerivAt (fun x ↦ p * exp ((-x) / q)) _ x :=
    ((hasDerivAt_id' _).fun_neg.div_const q).exp.const_mul p
  rw [hder.deriv]
  ring

/-- For w > 0, the derivative of (1 − exp(−w)) ln w with respect to w equals the loss integrand (1 − exp(−w))/w plus exp(−w) ln w. -/
theorem derivative_of_released_fraction_times_log (w : ℝ) (hw : 0 < w) :
    deriv (fun w ↦ (1 - exp (-w)) * log w) w = (1 - exp (-w)) / w + exp (-w) * log w := by
  have hder : HasDerivAt (fun w ↦ (1 - exp (-w)) * log w) _ w :=
    ((hasDerivAt_id' _).fun_neg.exp.const_sub 1).fun_mul ((hasDerivAt_id' _).log (by positivity))
  rw [hder.deriv]
  ring

end NitrogenLossFromNitridedSiliconDioxide
